import Mathlib

/-!
# Rotational partition function of a homonuclear diatomic molecule: exchange term and an antiderivative

A diatomic molecule with two identical nuclei of spin I is modelled as a rigid rotor with spin-independent levels k_B θ J(J+1), where θ is the rotational temperature. All allowed states are in equilibrium at temperature T, and x = θ/T. The electronic and vibrational state is fixed, nondegenerate and unchanged by nuclear exchange.

Here nn = 2I+1 counts the spin states of one nucleus, and ee = (−1)^(2I) is +1 for bosons and −1 for fermions. Exchange symmetry pairs even J with nn(nn+ee)/2 spin states and odd J with nn(nn−ee)/2; these weights are taken as given. The symbols qa and qb stand for the sums of (2J+1) exp[−xJ(J+1)] over even and odd J, respectively. The real variable u replaces J when the sum over all J is approximated by an integral.
-/

open Real

namespace RotationalPartitionFunctionOfAHomonuclear

/-- The even-J and odd-J sums, weighted by their numbers of nuclear spin states, add up to nn²(qa + qb)/2, half the partition function for distinguishable nuclei, plus the exchange term ee·nn·(qa − qb)/2. -/
theorem partition_function_eq_half_distinguishable_add_exchange_term (nn qa qb ee : ℝ) (hnn : 0 < nn) (hqa : 0 < qa) (hqb : 0 < qb) :
    nn * (nn + ee) / 2 * qa + nn * (nn - ee) / 2 * qb = nn ^ 2 * (qa + qb) / 2 + ee * nn * (qa - qb) / 2 := by
  ring

/-- For x > 0, the derivative of −exp[−xu(u+1)]/x with respect to u is (2u+1) exp[−xu(u+1)], the term of the rotational sum with J replaced by u. -/
theorem deriv_neg_boltzmann_factor_div_x_eq_rotational_summand (x u : ℝ) (hx : 0 < x) :
    deriv (fun u ↦ (-exp ((-x) * u * (u + 1))) / x) u = (2 * u + 1) * exp ((-x) * u * (u + 1)) := by
  have hder : HasDerivAt (fun u ↦ (-exp ((-x) * u * (u + 1))) / x) _ u :=
    (((hasDerivAt_id' _).const_mul (-x)).fun_mul ((hasDerivAt_id' _).add_const 1)).exp.fun_neg.div_const x
  rw [hder.deriv]
  field_simp
  ring

end RotationalPartitionFunctionOfAHomonuclear
